import Mathlib

/-!
# Shrinkage of metal-oxide replicas after polymer removal

A polymer domain with nn binding sites per unswollen volume binds mm metal atoms per site, swelling by the volume factor J1. Polymer removal retains all metal and leaves an oxide replica with solid fraction ph and pore-free volume Om per metal atom. The domain flows as an isotropic, linearly viscous body with extensional viscosity eta, viscous Poisson ratio bt and stress-free linear shrinkage rate s (strain rate −s). A film is held in both in-plane directions. A line of length Ln, width ww and height hh is a slender rod with free ends at y = ±Ln/2. Substrate traction is −k times the sliding velocity, giving the slip length ell = √(eta·hh/k). The axial velocity is taken as u(y) = −s·ell·sinh(y/ell)/cosh(Ln/(2·ell)); sigy is the axial stress (tension positive), and ex is the magnitude of the strain rate across the line.
-/

open Real

namespace ShrinkageOfMetalOxideReplicasAfter

/-- The swelling factor J1 times the volume ratio of the removal step, (nn·mm/J1)·Om/ph, equals nn·mm·Om/ph, which does not contain J1. -/
theorem swelling_factor_cancels_from_volume_ratio (nn mm Om ph J1 : ℝ) (hnn : 0 < nn) (hmm : 0 < mm) (hOm : 0 < Om) (hph : 0 < ph)
    (hJ1 : 0 < J1) :
    J1 * (nn * mm / J1 * Om / ph) = nn * mm * Om / ph := by
  field_simp

/-- For positive s and positive bt ≠ 1, the free strain rate −s and the Poisson contribution −2·bt·s/(1 − bt) to the thickness strain rate of a film add up to −s(1 + bt)/(1 − bt). -/
theorem film_thickness_strain_rate_terms_combine (s bt : ℝ) (hs : 0 < s) (hbt : 0 < bt) (hne : 1 - bt ≠ 0) :
    (-s) - 2 * bt * s / (1 - bt) = (-s) * (1 + bt) / (1 - bt) := by
  field_simp
  ring

/-- At the end y = Ln/2 of the line, the axial strain rate du/dy equals the stress-free value −s. -/
theorem axial_strain_rate_at_positive_end_eq_free_rate (s ell Ln : ℝ) (hs : 0 < s) (hell : 0 < ell) (hLn : 0 < Ln) :
    deriv (fun y ↦ (-s) * ell * sinh (y / ell) / cosh (Ln / (2 * ell))) (Ln / 2) = -s := by
  have hder : HasDerivAt (fun y ↦ (-s) * ell * sinh (y / ell) / cosh (Ln / (2 * ell))) _ (Ln / 2) :=
    (((hasDerivAt_id' _).div_const ell).sinh.const_mul ((-s) * ell)).div_const (cosh (Ln / (2 * ell)))
  rw [hder.deriv]
  field_simp

/-- At the end y = −Ln/2 of the line, the axial strain rate du/dy equals the stress-free value −s. -/
theorem axial_strain_rate_at_negative_end_eq_free_rate (s ell Ln : ℝ) (hs : 0 < s) (hell : 0 < ell) (hLn : 0 < Ln) :
    deriv (fun y ↦ (-s) * ell * sinh (y / ell) / cosh (Ln / (2 * ell))) ((-Ln) / 2) = -s := by
  have hder : HasDerivAt (fun y ↦ (-s) * ell * sinh (y / ell) / cosh (Ln / (2 * ell))) _ ((-Ln) / 2) :=
    (((hasDerivAt_id' _).div_const ell).sinh.const_mul ((-s) * ell)).div_const (cosh (Ln / (2 * ell)))
  rw [hder.deriv]
  simp only [Real.sinh_eq, Real.cosh_eq, Real.tanh_eq_sinh_div_cosh]
  field_simp
  ring

/-- If the axial stress obeys the flow law sigy = eta·(du/dy + s), the velocity u gives sigy = eta·s·[1 − cosh(y/ell)/cosh(Ln/(2·ell))]. -/
theorem axial_stress_profile_of_line (s eta ell Ln y sigy : ℝ) (hs : 0 < s) (heta : 0 < eta) (hell : 0 < ell) (hLn : 0 < Ln)
    (esigy : sigy = eta * (deriv (fun y ↦ (-s) * ell * sinh (y / ell) / cosh (Ln / (2 * ell))) y + s)) :
    sigy = eta * s * (1 - cosh (y / ell) / cosh (Ln / (2 * ell))) := by
  subst esigy
  have hder : HasDerivAt (fun y ↦ (-s) * ell * sinh (y / ell) / cosh (Ln / (2 * ell))) _ y :=
    (((hasDerivAt_id' _).div_const ell).sinh.const_mul ((-s) * ell)).div_const (cosh (Ln / (2 * ell)))
  rw [hder.deriv]
  field_simp
  ring

/-- The relative rate of change of the line's length, [u(Ln/2) − u(−Ln/2)]/Ln, equals −s·(2·ell/Ln)·tanh(Ln/(2·ell)). -/
theorem relative_rate_of_length_change_of_line (s ell Ln : ℝ) (hs : 0 < s) (hell : 0 < ell) (hLn : 0 < Ln) :
    ((-s) * ell * sinh (Ln / 2 / ell) / cosh (Ln / (2 * ell)) - (-s) * ell * sinh ((-Ln) / 2 / ell) / cosh (Ln / (2 * ell))) / Ln = (-s) * (2 * ell / Ln) * tanh (Ln / (2 * ell)) := by
  simp only [Real.sinh_eq, Real.cosh_eq, Real.tanh_eq_sinh_div_cosh]
  field_simp
  ring

/-- With the drag coefficient k = eta·hh/ell², the lateral drag traction k·ex·ww/2 at the edge of the line, divided by the viscous stress scale eta·ex, equals ww·hh/(2·ell²). -/
theorem edge_drag_to_viscous_stress_ratio (eta ell hh ww ex : ℝ) (heta : 0 < eta) (hell : 0 < ell) (hhh : 0 < hh) (hww : 0 < ww)
    (hex : 0 < ex) :
    eta * hh / ell ^ 2 * ex * (ww / 2) / (eta * ex) = ww * hh / (2 * ell ^ 2) := by
  field_simp

end ShrinkageOfMetalOxideReplicasAfter
